import Mathlib

/-!
# Electron temperature error in the actinometry of atomic fluorine

Actinometry infers the F density in a steady F₂/Ar plasma from the ratio of a fluorine and an argon emission line. The premises are Maxwellian electrons, direct ground-state excitation, purely radiative decay, no reabsorption, one uniform volume, and cross sections proportional to 1 − w/ε for electron energies ε above the threshold w. Each excitation rate coefficient is then a constant times √t·exp(−w/t), where t is the electron temperature. Temperatures are in energy units.

Adopting a temperature Ta instead of the true Te, with all other inputs right, gives the true F density times exp(−a·u/(1 + u)). Here u = (Ta − Te)/Te is the relative temperature error, and a = (E_F − E_Ar)/Te is the difference of the two excitation thresholds divided by Te. The theorems take these expressions as given; log is the natural logarithm.
-/

open Real

namespace ElectronTemperatureErrorInTheActinometry

/-- For positive electron temperature t and threshold w, t times the derivative with respect to t of the logarithm of √t·exp(−w/t), the temperature-dependent factor of the rate coefficient, equals w/t + 1/2. -/
theorem rate_coefficient_logarithmic_temperature_sensitivity (t w : ℝ) (ht : 0 < t) (hw : 0 < w) :
    t * deriv (fun t ↦ log (√t * exp ((-w) / t))) t = w / t + 1 / 2 := by
  have hder : HasDerivAt (fun t ↦ log (√t * exp ((-w) / t))) _ t :=
    (((hasDerivAt_id' _).sqrt (by positivity)).fun_mul ((hasDerivAt_const _ (-w)).fun_div (hasDerivAt_id' _) (by positivity)).exp).log (by positivity)
  rw [hder.deriv]
  field_simp
  rw [Real.sq_sqrt (by positivity)]
  ring

/-- For a > 0, the ratio exp(−a·u/(1 + u)) of inferred to true F density has derivative −a with respect to the relative temperature error u at u = 0. -/
theorem density_ratio_slope_at_zero_temperature_error (a : ℝ) (ha : 0 < a) :
    deriv (fun u ↦ exp ((-a) * u / (1 + u))) 0 = -a := by
  have hder : HasDerivAt (fun u ↦ exp ((-a) * u / (1 + u))) _ 0 :=
    (((hasDerivAt_id' _).const_mul (-a)).fun_div ((hasDerivAt_id' _).const_add 1) (by positivity)).exp
  rw [hder.deriv]
  norm_num

/-- For a > 0 and an adopted temperature that is too high (u > 0), the exponent −a·u/(1 + u) of the density ratio equals the linear term −a·u plus the remainder a·u²/(1 + u). -/
theorem density_ratio_exponent_eq_linear_term_plus_remainder (a u : ℝ) (ha : 0 < a) (hu : 0 < u) :
    (-a) * u / (1 + u) = (-a) * u + a * u ^ 2 / (1 + u) := by
  field_simp
  ring

end ElectronTemperatureErrorInTheActinometry
